import Mathlib

/-!
# Sheath-edge condition and space charge in an electronegative plasma

A plasma contains Boltzmann electrons and negative ions, with temperature ratio r = T_e/T₋, and cold positive ions falling freely from the centre towards an absorbing surface. y is the potential drop from centre to sheath edge divided by T_e (in volts); a is the edge ratio of negative ions to electrons. The edge condition y = (1+a)/(2(1+ra)) makes the central ratio F(y) = exp((r−1)y)(1−2y)/(2ry−1).

In a planar sheath with neutral, field-free entrance, p is the further drop divided by T_e. Poisson's equation reads d²p/dξ² = ρ(p), with normalised space charge
ρ(p) = 1/√(1+p/y) − (exp(−p) + a·exp(−rp))/(1+a) = b₁p + b₂p² + …
Here ξ is distance towards the surface in Debye lengths (formed with T_e and the edge positive-ion density). w is b₂ at the threshold b₁ = 0, and d = ξ₀−ξ, with ξ₀ an integration constant.
-/

open Real

namespace SheathEdgeConditionAndSpaceCharge

/-- The edge ratio a = (1 − 2y)/(2ry − 1) satisfies the edge condition (1 + a)/(2(1 + ra)) = y, provided the denominators are nonzero. -/
theorem edge_ratio_solves_edge_condition (y r : ℝ) (hy : 0 < y) (hr : 0 < r)
    (hne : 2 * (1 + r * ((1 - 2 * y) / (2 * r * y - 1))) ≠ 0) (hne1 : 2 * r * y - 1 ≠ 0) :
    (1 + (1 - 2 * y) / (2 * r * y - 1)) / (2 * (1 + r * ((1 - 2 * y) / (2 * r * y - 1)))) = y := by
  grind

/-- Where the central ratio F is defined and nonzero, its logarithmic derivative with respect to the edge drop y is r − 1 − 2/(1 − 2y) − 2r/(2ry − 1). -/
theorem central_ratio_log_derivative (y r : ℝ) (hy : 0 < y) (hr : 0 < r)
    (hne : exp ((r - 1) * y) * (1 - 2 * y) / (2 * r * y - 1) ≠ 0) (hne1 : 2 * r * y - 1 ≠ 0)
    (hne2 : 1 - 2 * y ≠ 0) :
    deriv (fun y ↦ exp ((r - 1) * y) * (1 - 2 * y) / (2 * r * y - 1)) y / (exp ((r - 1) * y) * (1 - 2 * y) / (2 * r * y - 1)) = r - 1 - 2 / (1 - 2 * y) - 2 * r / (2 * r * y - 1) := by
  have hder : HasDerivAt (fun y ↦ exp ((r - 1) * y) * (1 - 2 * y) / (2 * r * y - 1)) _ y :=
    (((hasDerivAt_id' _).const_mul (r - 1)).exp.fun_mul (((hasDerivAt_id' _).const_mul 2).const_sub 1)).fun_div (((hasDerivAt_id' _).const_mul (2 * r)).sub_const 1) hne1
  rw [hder.deriv]
  grind

/-- Where the denominators are nonzero, the terms of the logarithmic derivative of F combine to −(r − 1)Q(y)/((1 − 2y)(2ry − 1)), with the quadratic Q(y) = 4ry² − 2(r + 1)y + 3. -/
theorem central_ratio_log_derivative_as_single_fraction (y r : ℝ) (hy : 0 < y) (hr : 0 < r) (hne : 1 - 2 * y ≠ 0) (hne1 : 2 * r * y - 1 ≠ 0)
    (hne2 : (1 - 2 * y) * (2 * r * y - 1) ≠ 0) :
    r - 1 - 2 / (1 - 2 * y) - 2 * r / (2 * r * y - 1) = (-(r - 1)) * (4 * r * y ^ 2 - 2 * (r + 1) * y + 3) / ((1 - 2 * y) * (2 * r * y - 1)) := by
  grind

/-- The quadratic Q(y) = 4ry² − 2(r + 1)y + 3 in the logarithmic derivative of F equals 2 − (1 − 2y)(2ry − 1). -/
theorem slope_quadratic_two_forms (y r : ℝ) (hy : 0 < y) (hr : 0 < r) :
    2 - (1 - 2 * y) * (2 * r * y - 1) = 4 * r * y ^ 2 - 2 * (r + 1) * y + 3 := by
  ring

/-- At y = (r + 1)/(4r), the quadratic Q(y) = 4ry² − 2(r + 1)y + 3 takes the value −(r² − 10r + 1)/(4r). -/
theorem slope_quadratic_value_at_vertex (r : ℝ) (hr : 0 < r) :
    4 * r * ((r + 1) / (4 * r)) ^ 2 - 2 * (r + 1) * ((r + 1) / (4 * r)) + 3 = (-(r ^ 2 - 10 * r + 1)) / (4 * r) := by
  field_simp
  ring

/-- For p > 0, the pseudopotential S(p) = 2y(√(1 + p/y) − 1) − (1 − exp(−p) + (a/r)(1 − exp(−rp)))/(1 + a) has the space charge ρ(p) as its derivative with respect to p. -/
theorem pseudopotential_derivative_eq_space_charge (y r a p : ℝ) (hy : 0 < y) (hr : 0 < r) (ha : 0 < a) (hp : 0 < p) :
    deriv (fun p ↦ 2 * y * (√(1 + p / y) - 1) - (1 - exp (-p) + a / r * (1 - exp ((-r) * p))) / (1 + a)) p = 1 / √(1 + p / y) - (exp (-p) + a * exp ((-r) * p)) / (1 + a) := by
  have hder : HasDerivAt (fun p ↦ 2 * y * (√(1 + p / y) - 1) - (1 - exp (-p) + a / r * (1 - exp ((-r) * p))) / (1 + a)) _ p :=
    ((((((hasDerivAt_id' _).div_const y).const_add 1).sqrt (by positivity)).sub_const 1).const_mul (2 * y)).fun_sub ((((hasDerivAt_id' _).fun_neg.exp.const_sub 1).fun_add ((((hasDerivAt_id' _).const_mul (-r)).exp.const_sub 1).const_mul (a / r))).div_const (1 + a))
  rw [hder.deriv]
  field_simp

/-- The derivative of the space charge ρ with respect to p at the sheath edge, p = 0, is b₁ = (1 + ra)/(1 + a) − 1/(2y). -/
theorem space_charge_slope_at_edge (y r a : ℝ) (hy : 0 < y) (hr : 0 < r) (ha : 0 < a) (hne : √(1 + 0 / y) ≠ 0) :
    deriv (fun p ↦ 1 / √(1 + p / y) - (exp (-p) + a * exp ((-r) * p)) / (1 + a)) 0 = (1 + r * a) / (1 + a) - 1 / (2 * y) := by
  have hder : HasDerivAt (fun p ↦ 1 / √(1 + p / y) - (exp (-p) + a * exp ((-r) * p)) / (1 + a)) _ 0 :=
    ((hasDerivAt_const _ 1).fun_div ((((hasDerivAt_id' _).div_const y).const_add 1).sqrt (by positivity)) (by positivity)).fun_sub (((hasDerivAt_id' _).fun_neg.exp.fun_add (((hasDerivAt_id' _).const_mul (-r)).exp.const_mul a)).div_const (1 + a))
  rw [hder.deriv]
  simp
  ring

/-- The weighted means m₁ = (1 + ra)/(1 + a) and m₂ = (1 + r²a)/(1 + a) satisfy m₂ − m₁² = (r − 1)²a/(1 + a)². -/
theorem variance_of_weighted_temperature_ratio (r a : ℝ) (hr : 0 < r) (ha : 0 < a) :
    (1 + r ^ 2 * a) / (1 + a) - ((1 + r * a) / (1 + a)) ^ 2 = (r - 1) ^ 2 * a / (1 + a) ^ 2 := by
  field_simp
  ring

/-- At the threshold y = (1 + a)/(2(1 + ra)), the expression 3/(8y²) − (1 + r²a)/(2(1 + a)) for b₂ factors into ((1 + ra)/(1 + a))² times 1 − (r − 1)²a/(2(1 + ra)²). -/
theorem quadratic_space_charge_coefficient_at_threshold (r a : ℝ) (hr : 0 < r) (ha : 0 < a) :
    3 / (8 * ((1 + a) / (2 * (1 + r * a))) ^ 2) - (1 + r ^ 2 * a) / (2 * (1 + a)) = ((1 + r * a) / (1 + a)) ^ 2 * (1 - (r - 1) ^ 2 * a / (2 * (1 + r * a) ^ 2)) := by
  field_simp
  ring

/-- For w > 0 and d > 0, the profile p = 6/(w·d²) satisfies (p′)²/2 = w·p³/3, the leading order of the integrated Poisson equation at the threshold. The prime denotes the derivative with respect to d. -/
theorem inverse_square_profile_solves_leading_order_sheath_equation (w d : ℝ) (hw : 0 < w) (hd : 0 < d) :
    (deriv (fun d ↦ 6 / (w * d ^ 2)) d) ^ 2 / 2 = w * (6 / (w * d ^ 2)) ^ 3 / 3 := by
  have hder : HasDerivAt (fun d ↦ 6 / (w * d ^ 2)) _ d :=
    (hasDerivAt_const _ 6).fun_div (((hasDerivAt_id' _).fun_pow 2).const_mul w) (by positivity)
  rw [hder.deriv]
  field_simp
  ring

end SheathEdgeConditionAndSpaceCharge
